import Mathlib

/-!
# Travelling density waves behind atypical currents on a driven ring

Particles diffuse on a ring of L sites and unit circumference under a weak drive. In fluctuating hydrodynamics, a history's probability decays exponentially with its cost, the average of (jj + Dd·gx − nn·sg)²/(2·sg). Here jj is the local current, gx the spatial derivative of the density rr, Dd the diffusivity, sg the mobility and nn the field. In the exclusion model, particles hop to empty neighbouring sites at scaled rates exp(±nn·ep), with ep = 1/L and independent occupations; then Dd = 1 and sg = 2·rr·(1−rr). For thresholds and waves, sg and its density derivative bb are evaluated at the mean density. Jv is the prescribed mean current, Jk its threshold, and lam any constant. The flat profile is unstable for Jv² < Jk² = nn²·sg²−2π²·sg. The density wave is Aa·cos(θ) + B·cos(2θ), with travelling phase θ.
-/

open Real

namespace TravellingDensityWavesBehindAtypicalCurrents

/-- For positive current, gradient, diffusivity, mobility and field, the local cost expands into (jj² + Dd²·gx²)/(2·sg) + nn²·sg/2 and the three cross terms −nn·jj, −nn·Dd·gx and jj·Dd·gx/sg. -/
theorem local_cost_expansion (jj gx Dd sg nn : ℝ) (hjj : 0 < jj) (hgx : 0 < gx) (hDd : 0 < Dd) (hsg : 0 < sg)
    (hnn : 0 < nn) :
    (jj + Dd * gx - nn * sg) ^ 2 / (2 * sg) = (jj ^ 2 + Dd ^ 2 * gx ^ 2) / (2 * sg) + nn ^ 2 * sg / 2 - nn * jj - nn * Dd * gx + jj * Dd * gx / sg := by
  field_simp
  ring

/-- For positive density, gradient and field, consider the mean net hop rate across a bond between sites of densities rr and rr + gx·ep. Its derivative with respect to ep at ep = 0 is −gx + 2·nn·rr·(1 − rr). -/
theorem net_hop_rate_first_order (gx nn rr : ℝ) (hgx : 0 < gx) (hnn : 0 < nn) (hrr : 0 < rr) :
    deriv (fun ep ↦ exp (nn * ep) * rr * (1 - rr - gx * ep) - exp ((-nn) * ep) * (rr + gx * ep) * (1 - rr)) 0 = (-gx) + 2 * nn * rr * (1 - rr) := by
  have hder : HasDerivAt (fun ep ↦ exp (nn * ep) * rr * (1 - rr - gx * ep) - exp ((-nn) * ep) * (rr + gx * ep) * (1 - rr)) _ 0 :=
    ((((hasDerivAt_id' _).const_mul nn).exp.mul_const rr).fun_mul (((hasDerivAt_id' _).const_mul gx).const_sub (1 - rr))).fun_sub ((((hasDerivAt_id' _).const_mul (-nn)).exp.fun_mul (((hasDerivAt_id' _).const_mul gx).const_add rr)).mul_const (1 - rr))
  rw [hder.deriv]
  simp
  ring

/-- In the exclusion model, the square of the density derivative of the mobility plus eight times the mobility equals 4. -/
theorem mobility_slope_sq_add_eight_mobility_eq_four (rr : ℝ) (hrr : 0 < rr) :
    (deriv (fun rr ↦ 2 * rr * (1 - rr)) rr) ^ 2 + 8 * 2 * rr * (1 - rr) = 4 := by
  have hder : HasDerivAt (fun rr ↦ 2 * rr * (1 - rr)) _ rr :=
    ((hasDerivAt_id' _).const_mul 2).fun_mul ((hasDerivAt_id' _).const_sub 1)
  rw [hder.deriv]
  ring

/-- In the exclusion model, the density derivative of the mobility divided by the nonzero mobility equals (1 − 2·rr)/(rr·(1 − rr)). At the mean density, this ratio is the wave speed per unit mean current. -/
theorem mobility_slope_div_mobility (rr : ℝ) (hrr : 0 < rr) (hne : 2 * rr * (1 - rr) ≠ 0) (hne1 : rr * (1 - rr) ≠ 0) :
    deriv (fun rr ↦ 2 * rr * (1 - rr)) rr / (2 * rr * (1 - rr)) = (1 - 2 * rr) / (rr * (1 - rr)) := by
  have hder : HasDerivAt (fun rr ↦ 2 * rr * (1 - rr)) _ rr :=
    ((hasDerivAt_id' _).const_mul 2).fun_mul ((hasDerivAt_id' _).const_sub 1)
  rw [hder.deriv]
  field_simp
  ring

/-- For positive current and mobility and any constant lam, the current term jj²/(2·sg) of the cost equals (jj − lam·sg)²/(2·sg) + lam·jj − lam²·sg/2. -/
theorem current_cost_complete_square (jj sg lam : ℝ) (hjj : 0 < jj) (hsg : 0 < sg) :
    jj ^ 2 / (2 * sg) = (jj - lam * sg) ^ 2 / (2 * sg) + lam * jj - lam ^ 2 * sg / 2 := by
  field_simp
  ring

/-- In the exclusion model, sg²·(nn² − 4π²), the squared current bound above which the flat profile has least cost, minus the squared instability threshold nn²·sg² − 2π²·sg equals 2π²·sg·(1 − 2·sg). -/
theorem difference_of_squared_current_thresholds (sg nn : ℝ) (hsg : 0 < sg) (hnn : 0 < nn) :
    sg ^ 2 * (nn ^ 2 - 4 * π ^ 2) - (nn ^ 2 * sg ^ 2 - 2 * π ^ 2 * sg) = 2 * π ^ 2 * sg * (1 - 2 * sg) := by
  ring

/-- With second-harmonic amplitude B = bb·Aa²/(4·sg), the B², Aa²·B and Aa⁴ terms of the wave's excess cost over the flat profile sum to (π²·(bb² + 8·sg) + 12·Jk²)·Aa⁴/(16·sg³). -/
theorem quartic_cost_with_second_harmonic (sg Jk Aa bb : ℝ) (hsg : 0 < sg) (hJk : 0 < Jk) (hAa : 0 < Aa) :
    3 * π ^ 2 * (bb * Aa ^ 2 / (4 * sg)) ^ 2 / sg - 3 * π ^ 2 * bb * Aa ^ 2 * (bb * Aa ^ 2 / (4 * sg)) / (2 * sg ^ 2) + (π ^ 2 * (bb ^ 2 + 2 * sg) + 3 * Jk ^ 2) * Aa ^ 4 / (4 * sg ^ 3) = (π ^ 2 * (bb ^ 2 + 8 * sg) + 12 * Jk ^ 2) * Aa ^ 4 / (16 * sg ^ 3) := by
  ring

/-- At the squared amplitude Aa² = sg·(Jk² − Jv²)/(π² + 3·Jk²), the quadratic and quartic terms of the wave's excess cost over the flat profile sum to −(Jk² − Jv²)²/(4·sg·(π² + 3·Jk²)). -/
theorem excess_cost_at_saturated_amplitude (sg Jk Jv : ℝ) (hsg : 0 < sg) (hJk : 0 < Jk) (hJv : 0 < Jv) :
    (-(Jk ^ 2 - Jv ^ 2)) * (sg * (Jk ^ 2 - Jv ^ 2) / (π ^ 2 + 3 * Jk ^ 2)) / (2 * sg ^ 2) + (π ^ 2 + 3 * Jk ^ 2) * (sg * (Jk ^ 2 - Jv ^ 2) / (π ^ 2 + 3 * Jk ^ 2)) ^ 2 / (4 * sg ^ 3) = (-(Jk ^ 2 - Jv ^ 2) ^ 2) / (4 * sg * (π ^ 2 + 3 * Jk ^ 2)) := by
  field_simp
  ring

end TravellingDensityWavesBehindAtypicalCurrents
